import Mathlib

/-!
# Cross-coupled subthreshold inverters with unequal current prefactors

Two identical inverters, each an n- and a p-transistor in subthreshold with slope factor 1, are connected in a loop. There is no load current and no leakage besides the channel currents.

Voltages x and y of the two nodes and the supply w are in units of kT/q. The symbols are a = eˣ, b = eʸ, A = eʷ, and r = I_p0/I_n0, the ratio of the p-device's current prefactor to that of the n-device.

With input x and output y, the channel currents are I_n0·eˣ(1 − e⁻ʸ) and I_p0·e^(w−x)·(1 − e^(−(w−y))). Setting them equal in both inverters gives a²(b − 1) = r·b(A − b) and b²(a − 1) = r·a(A − a).

In the equal-voltage state b = a, and Ac is the value of A that belongs to it: Ac = a + a(a − 1)/r.
-/

open Real

namespace CrossCoupledSubthresholdInvertersWithUnequal

/-- The difference of the two inverter equations, each written as left side minus right side, has the factor a − b. The other factor is ab − (a + b) − r(a + b − A). -/
theorem inverter_equations_difference_factors (a b r A : ℝ) (ha : 0 < a) (hb : 0 < b) (hr : 0 < r) (hA : 0 < A) :
    a ^ 2 * (b - 1) - r * b * (A - b) - b ^ 2 * (a - 1) + r * a * (A - a) = (a - b) * (a * b - (a + b) - r * (a + b - A)) := by
  ring

/-- The left sides of the two inverter equations add up to an expression in the sum a + b and the product ab alone. -/
theorem inverter_left_sides_sum_in_symmetric_form (a b : ℝ) (ha : 0 < a) (hb : 0 < b) :
    a ^ 2 * (b - 1) + b ^ 2 * (a - 1) = a * b * (a + b) - (a + b) ^ 2 + 2 * a * b := by
  ring

/-- In the equal-voltage state, the expression 2/(1/(a − 1) + a/(Ac − a)) for the gain magnitude of one inverter equals 2(a − 1)/(1 + r). -/
theorem gain_magnitude_at_equal_voltages (a r Ac : ℝ) (ha : 0 < a) (hr : 0 < r) (hne : 1 / (a - 1) + a / (Ac - a) ≠ 0)
    (hne1 : a - 1 ≠ 0) (hne2 : Ac - a ≠ 0) (eAc : Ac = a + a * (a - 1) / r) :
    2 / (1 / (a - 1) + a / (Ac - a)) = 2 * (a - 1) / (1 + r) := by
  subst eAc
  grind

/-- At a = (3 + r)/2, where the gain magnitude 2(a − 1)/(1 + r) is 1, the supply expression a + a(a − 1)/r of the equal-voltage state equals 4 + 3(1 − r)²/(4r). -/
theorem supply_exponential_at_unit_gain (r : ℝ) (hr : 0 < r) :
    (3 + r) / 2 + (3 + r) / 2 * ((3 + r) / 2 - 1) / r = 4 + 3 * (1 - r) ^ 2 / (4 * r) := by
  field_simp
  ring

end CrossCoupledSubthresholdInvertersWithUnequal
